import Mathlib

/-!
# Thermal sticking over a sharp barrier: normal versus total energy

A classical Maxwell gas at temperature T strikes a fixed planar surface. A molecule sticks if its normal energy (normal rule) or total translational energy (total rule) reaches a temperature-independent threshold Eb. Here b = 1/kT (k is Boltzmann's constant), ep = Eb/kT, and mu = cos θ, with θ the angle of incidence from the normal. Averaging over the incident flux gives the sticking coefficient S = exp(−ep) under the normal rule and S = (1 + ep)·exp(−ep) under the total rule; these are taken as given. The apparent activation energy is E_app = −d(ln S)/db, and the apparent prefactor C is defined by S = C·exp(−b·E_app). The incident flux is proportional to √b at fixed pressure and 1/√b at fixed density. Intermediate rules require total energy times mu^γ to reach Eb, with 0 < γ ≤ 2 and q = 2/γ.
-/

open Real

namespace ThermalStickingOverASharpBarrier

/-- The derivative of the total-rule sticking coefficient (1 + ep)·exp(−ep) with respect to the reduced threshold ep is −ep·exp(−ep). -/
theorem total_rule_sticking_deriv_threshold (ep : ℝ) (hep : 0 < ep) :
    deriv (fun ep ↦ (1 + ep) * exp (-ep)) ep = (-ep) * exp (-ep) := by
  have hder : HasDerivAt (fun ep ↦ (1 + ep) * exp (-ep)) _ ep :=
    ((hasDerivAt_id' _).const_add 1).fun_mul (hasDerivAt_id' _).fun_neg.exp
  rw [hder.deriv]
  ring

/-- The derivative of mu²·exp(−ep/mu²) with respect to mu is the cosine-law weight 2·mu times (1 + ep/mu²)·exp(−ep/mu²), the energy-averaged sticking probability at that direction under the normal rule. -/
theorem normal_rule_angular_antiderivative (mu ep : ℝ) (hmu : 0 < mu) (hep : 0 < ep) :
    deriv (fun mu ↦ mu ^ 2 * exp ((-ep) / mu ^ 2)) mu = 2 * mu * (1 + ep / mu ^ 2) * exp ((-ep) / mu ^ 2) := by
  have hder : HasDerivAt (fun mu ↦ mu ^ 2 * exp ((-ep) / mu ^ 2)) _ mu :=
    ((hasDerivAt_id' _).fun_pow 2).fun_mul ((hasDerivAt_const _ (-ep)).fun_div ((hasDerivAt_id' _).fun_pow 2) (by positivity)).exp
  rw [hder.deriv]
  field_simp
  ring

/-- In units of kT, the mean energy ep + 1 + 1/(1 + ep) of the molecules retained under the total rule, minus the mean energy 2 of all arrivals, equals ep − ep/(1 + ep). -/
theorem total_rule_mean_energy_difference (ep : ℝ) (hep : 0 < ep) :
    ep + 1 + 1 / (1 + ep) - 2 = ep - ep / (1 + ep) := by
  field_simp
  ring

/-- Under the normal rule, the apparent activation energy −d(ln S)/db equals the threshold Eb. -/
theorem normal_rule_activation_energy_eq_threshold (Eb b : ℝ) (hEb : 0 < Eb) (hb : 0 < b) :
    -deriv (fun b ↦ log (exp ((-b) * Eb))) b = Eb := by
  have hder : HasDerivAt (fun b ↦ log (exp ((-b) * Eb))) _ b :=
    ((hasDerivAt_id' _).fun_neg.mul_const Eb).exp.log (by positivity)
  rw [hder.deriv]
  field_simp

/-- Under the total rule, the apparent activation energy −d(ln S)/db equals Eb²/(Eb + kT), where kT = 1/b. -/
theorem total_rule_activation_energy (Eb b : ℝ) (hEb : 0 < Eb) (hb : 0 < b) :
    -deriv (fun b ↦ log ((1 + b * Eb) * exp ((-b) * Eb))) b = Eb ^ 2 / (Eb + 1 / b) := by
  have hder : HasDerivAt (fun b ↦ log ((1 + b * Eb) * exp ((-b) * Eb))) _ b :=
    ((((hasDerivAt_id' _).mul_const Eb).const_add 1).fun_mul ((hasDerivAt_id' _).fun_neg.mul_const Eb).exp).log (by positivity)
  rw [hder.deriv]
  field_simp
  ring

/-- The logarithm of the total-rule apparent prefactor, ln(1 + ep) − ep/(1 + ep), has the derivative ep/(1 + ep)² with respect to ep. -/
theorem total_rule_log_prefactor_deriv (ep : ℝ) (hep : 0 < ep) :
    deriv (fun ep ↦ log (1 + ep) - ep / (1 + ep)) ep = ep / (1 + ep) ^ 2 := by
  have hder : HasDerivAt (fun ep ↦ log (1 + ep) - ep / (1 + ep)) _ ep :=
    (((hasDerivAt_id' _).const_add 1).log (by positivity)).fun_sub ((hasDerivAt_id' _).fun_div ((hasDerivAt_id' _).const_add 1) (by positivity))
  rw [hder.deriv]
  field_simp
  ring

/-- For the total-rule retained flux at fixed pressure, proportional to √b·S, the Arrhenius slope −d ln(√b·S)/db equals Eb²/(Eb + kT) − kT/2. -/
theorem total_rule_retained_flux_slope_fixed_pressure (Eb b : ℝ) (hEb : 0 < Eb) (hb : 0 < b) :
    -deriv (fun b ↦ log (√b * (1 + b * Eb) * exp ((-b) * Eb))) b = Eb ^ 2 / (Eb + 1 / b) - 1 / (2 * b) := by
  have hder : HasDerivAt (fun b ↦ log (√b * (1 + b * Eb) * exp ((-b) * Eb))) _ b :=
    ((((hasDerivAt_id' _).sqrt (by positivity)).fun_mul (((hasDerivAt_id' _).mul_const Eb).const_add 1)).fun_mul ((hasDerivAt_id' _).fun_neg.mul_const Eb).exp).log (by positivity)
  rw [hder.deriv]
  field_simp
  rw [Real.sq_sqrt (by positivity)]
  ring

/-- For the total-rule retained flux at fixed density, proportional to S/√b, the Arrhenius slope −d ln(S/√b)/db equals Eb²/(Eb + kT) + kT/2. -/
theorem total_rule_retained_flux_slope_fixed_density (Eb b : ℝ) (hEb : 0 < Eb) (hb : 0 < b) :
    -deriv (fun b ↦ log ((1 + b * Eb) * exp ((-b) * Eb) / √b)) b = Eb ^ 2 / (Eb + 1 / b) + 1 / (2 * b) := by
  have hder : HasDerivAt (fun b ↦ log ((1 + b * Eb) * exp ((-b) * Eb) / √b)) _ b :=
    (((((hasDerivAt_id' _).mul_const Eb).const_add 1).fun_mul ((hasDerivAt_id' _).fun_neg.mul_const Eb).exp).fun_div ((hasDerivAt_id' _).sqrt (by positivity)) (by positivity)).log (by positivity)
  rw [hder.deriv]
  field_simp
  rw [Real.sq_sqrt (by positivity)]
  ring

/-- The expression 1 + (q − 1)·ep/(q + ep), which for q > 1 is a lower bound on the ratio of intermediate-rule to normal-rule sticking, can be rewritten as q·(1 + ep)/(q + ep). -/
theorem enhancement_lower_bound_as_single_fraction (ep q : ℝ) (hep : 0 < ep) (hq : 0 < q) :
    1 + (q - 1) * ep / (q + ep) = q * (1 + ep) / (q + ep) := by
  field_simp
  ring

end ThermalStickingOverASharpBarrier
